import Mathlib

/-!
# Spare Columns on a Chip: Yield per Area and Sampling Variance

A logic chip has area A without spares, and each spare column adds area s. Each fault uses up one spare, so a chip with k spares is good exactly when it has at most k faults. Y is the probability of this, and p is the probability of exactly k + 1 faults; the fault probabilities do not depend on k. The number of chips on a wafer is inversely proportional to chip area, so good chips per wafer are proportional to Y/(A + k·s).

In a test of independent chips, y is the probability of no fault and w that of exactly one. For a quantity F inferred from y and w, a = y·∂F/∂y and b = w·∂F/∂w, both taken as positive. To first order, a chip contributes a/y if it has no fault, b/w if it has one, and 0 otherwise.
-/

open Real

namespace SpareColumnsOnAChipYield

/-- Going from k to k + 1 spares changes the yield per chip area by Y/(A + (k + 1)·s) times the difference between the relative gain in yield, p/Y, and the relative gain in area, s/(A + k·s). -/
theorem yield_per_area_change_from_extra_spare (Y p A s k : ℝ) (hY : 0 < Y) (hp : 0 < p) (hA : 0 < A) (hs : 0 < s) (hk : 0 < k) :
    (Y + p) / (A + (k + 1) * s) - Y / (A + k * s) = Y / (A + (k + 1) * s) * (p / Y - s / (A + k * s)) := by
  field_simp
  ring

/-- The mean squared deviation of one chip's contribution from a + b, weighted by the probabilities of no fault, one fault and more faults, equals a²/y + b²/w − (a + b)². -/
theorem variance_of_single_chip_contribution (a b y w : ℝ) (ha : 0 < a) (hb : 0 < b) (hy : 0 < y) (hw : 0 < w) :
    y * (a / y - (a + b)) ^ 2 + w * (b / w - (a + b)) ^ 2 + (1 - y - w) * (a + b) ^ 2 = a ^ 2 / y + b ^ 2 / w - (a + b) ^ 2 := by
  field_simp
  ring

end SpareColumnsOnAChipYield
